import Mathlib

/-!
# Reaction entropy and a moving phase boundary in a binary system

In a binary system, phases a, b and c coexist at one temperature and one shared pressure; interfaces carry no energy. Their mole fractions of the second component are ya, yb, yc, and their entropies per mole of atoms are ua, ub, uc. One mole of a decomposes into b and c.

A model of a and b alone follows the boundary of a while pressure changes linearly with temperature tau, at the slope p1. At composition x the molar Gibbs energies are k1·x²/2 for a and k1·(x − d1)²/2 + eb for b. Here k1 is the curvature of both parabolas, d1 the composition of b's minimum, and eb = h1 − s1·tau + v1·p1·tau the offset of b, with constant part h1. The molar entropy and volume of b minus those of a are s1 and v1. The contact points of the common tangent are xa1 on a and xb1 on b.
-/

open Real

namespace ReactionEntropyAndAMovingPhase

/-- The entropy of the reaction of a to b and c, with amounts from the lever rule, equals −(ya − yb)(yc − ya)/(yc − yb) times a difference of two ratios. Each ratio is the entropy difference between a product phase and a, divided by their composition difference, and the ratio for c is subtracted from that for b. -/
theorem reaction_entropy_eq_factor_mul_slope_difference (ya yb yc ua ub uc : ℝ) (hya : 0 < ya) (hyb : 0 < yb) (hyc : 0 < yc) (hua : 0 < ua)
    (hub : 0 < ub) (huc : 0 < uc) (hne : yc - yb ≠ 0) (hne1 : yb - ya ≠ 0)
    (hne2 : yc - ya ≠ 0) :
    (yc - ya) / (yc - yb) * ub + (ya - yb) / (yc - yb) * uc - ua = (-(ya - yb)) * (yc - ya) / (yc - yb) * ((ub - ua) / (yb - ya) - (uc - ua) / (yc - ya)) := by
  field_simp
  ring

/-- The tangent to the Gibbs energy curve of a at xa1 = eb/(k1·d1) meets the curve of b at the composition xb1 = xa1 + d1. -/
theorem tangent_to_a_meets_b_at_contact_point (k1 d1 h1 s1 v1 p1 tau eb xa1 xb1 : ℝ) (hk1 : 0 < k1) (hd1 : 0 < d1) (hh1 : 0 < h1)
    (hs1 : 0 < s1) (hv1 : 0 < v1) (hp1 : 0 < p1) (htau : 0 < tau)
    (eeb : eb = h1 - s1 * tau + v1 * p1 * tau) (exa1 : xa1 = eb / (k1 * d1))
    (exb1 : xb1 = xa1 + d1) :
    k1 * xa1 ^ 2 / 2 + (xb1 - xa1) * k1 * xa1 = k1 * (xb1 - d1) ^ 2 / 2 + eb := by
  subst exb1 exa1 eeb
  field_simp
  ring

/-- Along the pressure path, the derivative of the contact composition eb/(k1·d1) of a with respect to temperature is −(s1 − v1·p1)/(k1·d1). -/
theorem deriv_contact_composition_wrt_temperature (k1 d1 h1 s1 v1 p1 tau : ℝ) (hk1 : 0 < k1) (hd1 : 0 < d1) (hh1 : 0 < h1) (hs1 : 0 < s1)
    (hv1 : 0 < v1) (hp1 : 0 < p1) (htau : 0 < tau) :
    deriv (fun tau ↦ (h1 - s1 * tau + v1 * p1 * tau) / (k1 * d1)) tau = (-(s1 - v1 * p1)) / (k1 * d1) := by
  have hder : HasDerivAt (fun tau ↦ (h1 - s1 * tau + v1 * p1 * tau) / (k1 * d1)) _ tau :=
    ((((hasDerivAt_id' _).const_mul s1).const_sub h1).fun_add ((hasDerivAt_id' _).const_mul (v1 * p1))).div_const (k1 * d1)
  rw [hder.deriv]
  ring

end ReactionEntropyAndAMovingPhase
